import Mathlib

/-!
# Solder sharing between two connected spherical-cap bumps

Two molten solder bumps, pinned on equal circular pads of radius aa, exchange solder through a thin channel. Total volume and surface tension gg are constant. Gravity and inertia are neglected, and each bump is a spherical cap of uniform pressure.

A cap has height hh and radius of curvature R (called m in one theorem); z is the depth below its apex. Its volume is π·hh·(3aa²+hh²)/6, its free area 2πR·hh and its Laplace pressure 2gg/R.

The scaled heights x and y are the bumps' heights divided by aa. Scaled volumes are in units of the hemisphere volume 2π·aa³/3. The comments write s = x+y, q = xy, and v̄ = [x(3+x²)+y(3+y²)]/8 for the mean scaled volume. In the unequal equilibrium, where xy = 1, w is half the difference between the larger and smaller scaled heights.
-/

open Real

namespace SolderSharingBetweenTwoConnectedSpherical

/-- With radius of curvature R = (aa² + hh²)/(2hh), the squared cross-section radius 2R·hh − hh² at depth hh equals the squared pad radius aa². -/
theorem cap_radius_satisfies_pinning (aa hh : ℝ) (haa : 0 < aa) (hhh : 0 < hh) :
    2 * ((aa ^ 2 + hh ^ 2) / (2 * hh)) * hh - hh ^ 2 = aa ^ 2 := by
  field_simp
  ring

/-- For the squared cross-section radius ρ² = 2mz − z² of a cap with radius of curvature m, ρ² + (½ d(ρ²)/dz)² = m². -/
theorem cap_profile_and_slope_give_curvature_radius (z m : ℝ) (hz : 0 < z) (hm : 0 < m) :
    2 * m * z - z ^ 2 + (deriv (fun z ↦ 2 * m * z - z ^ 2) z / 2) ^ 2 = m ^ 2 := by
  have hder : HasDerivAt (fun z ↦ 2 * m * z - z ^ 2) _ z :=
    ((hasDerivAt_id' _).const_mul (2 * m)).fun_sub ((hasDerivAt_id' _).fun_pow 2)
  rw [hder.deriv]
  ring

/-- With R = (aa² + hh²)/(2hh), the free area 2πR·hh of the cap equals π(aa² + hh²). -/
theorem pinned_cap_free_area (aa hh : ℝ) (haa : 0 < aa) (hhh : 0 < hh) :
    2 * π * ((aa ^ 2 + hh ^ 2) / (2 * hh)) * hh = π * (aa ^ 2 + hh ^ 2) := by
  field_simp

/-- The volume of a cap of height aa·x, divided by the hemisphere volume, is x(3 + x²)/4. -/
theorem scaled_volume_from_scaled_height (x aa : ℝ) (hx : 0 < x) (haa : 0 < aa) :
    π * (aa * x) * (3 * aa ^ 2 + (aa * x) ^ 2) / 6 / (2 * π * aa ^ 3 / 3) = x * (3 + x ^ 2) / 4 := by
  field_simp
  ring

/-- The Laplace pressure 2gg/R of a pinned cap of height aa·x equals (2gg/aa)·2x/(1 + x²). -/
theorem laplace_pressure_from_scaled_height (x aa gg : ℝ) (hx : 0 < x) (haa : 0 < aa) (hgg : 0 < gg) :
    2 * gg / ((aa ^ 2 + (aa * x) ^ 2) / (2 * (aa * x))) = 2 * gg / aa * 2 * x / (1 + x ^ 2) := by
  field_simp

/-- The pressure of the bump with scaled height x minus that of the bump with scaled height y equals (4gg/aa)(x − y)(1 − xy)/((1 + x²)(1 + y²)). -/
theorem pressure_difference_factorization (x y aa gg : ℝ) (hx : 0 < x) (hy : 0 < y) (haa : 0 < aa) (hgg : 0 < gg) :
    4 * gg * x / (aa * (1 + x ^ 2)) - 4 * gg * y / (aa * (1 + y ^ 2)) = 4 * gg / aa * (x - y) * (1 - x * y) / ((1 + x ^ 2) * (1 + y ^ 2)) := by
  field_simp
  ring

/-- Four times the total scaled volume of the two bumps equals s³ − 3s(q − 1). -/
theorem total_volume_from_height_sum_and_product (x y : ℝ) (hx : 0 < x) (hy : 0 < y) :
    x * (3 + x ^ 2) + y * (3 + y ^ 2) = (x + y) ^ 3 - 3 * (x + y) * (x * y - 1) := by
  ring

/-- The product of the scaled heights is q = 1 + (s³ − 8v̄)/(3s). -/
theorem height_product_from_sum_and_mean_volume (x y : ℝ) (hx : 0 < x) (hy : 0 < y) :
    1 + ((x + y) ^ 3 - 8 * ((x * (3 + x ^ 2) + y * (3 + y ^ 2)) / 8)) / (3 * (x + y)) = x * y := by
  field_simp
  ring

/-- The squared difference of the scaled heights is (x − y)² = 32v̄/(3s) − s²/3 − 4. -/
theorem squared_height_difference_from_sum_and_mean_volume (x y : ℝ) (hx : 0 < x) (hy : 0 < y) :
    32 * ((x * (3 + x ^ 2) + y * (3 + y ^ 2)) / 8) / (3 * (x + y)) - (x + y) ^ 2 / 3 - 4 = (x - y) ^ 2 := by
  field_simp
  ring

/-- The energy of the two free surfaces in units of π·gg·aa², which is 2 + x² + y², equals (s² + 16v̄/s)/3. -/
theorem surface_energy_from_height_sum_and_mean_volume (x y : ℝ) (hx : 0 < x) (hy : 0 < y) :
    ((x + y) ^ 2 + 16 * ((x * (3 + x ^ 2) + y * (3 + y ^ 2)) / 8) / (x + y)) / 3 = 2 + x ^ 2 + y ^ 2 := by
  field_simp
  ring

/-- When both bumps have scaled height x, so that s = 2x and v̄ = x(3 + x²)/4, the quantity s³ − 8v̄ equals 6x(x² − 1). -/
theorem cubed_height_sum_minus_eight_mean_volumes_at_equal_sharing (x : ℝ) (hx : 0 < x) :
    (2 * x) ^ 3 - 8 * x * (3 + x ^ 2) / 4 = 6 * x * (x ^ 2 - 1) := by
  ring

/-- With r = √(1 + w²), two bumps of scaled heights r + w and r − w have total scaled volume 2r³. -/
theorem total_volume_at_unequal_equilibrium (w : ℝ) (hw : 0 < w) :
    (√(1 + w ^ 2) + w) * (3 + (√(1 + w ^ 2) + w) ^ 2) / 4 + (√(1 + w ^ 2) - w) * (3 + (√(1 + w ^ 2) - w) ^ 2) / 4 = 2 * (√(1 + w ^ 2)) ^ 3 := by
  grind

end SolderSharingBetweenTwoConnectedSpherical
